import Mathlib

/-!
# Sensitivity of etch depth to ozone exposure for logarithmic oxide growth

In a model of atomic layer etching of TiN, each ozone pulse oxidizes bare nitride and a removal step clears all the oxide, so etch depth per cycle is proportional to the oxide thickness X grown. The exposure J is the time integral of ozone partial pressure. Growth is assumed to follow dX/dJ = κ·exp(−X/lam), with a constant κ > 0 and a pressure-independent length lam > 0, the oxide thickness over which the growth rate falls by a factor e. This gives X = lam·ln(1 + u), where u = κJ/lam is the dimensionless exposure. The sensitivity s = (J/X)·dX/dJ = (u/X)·dX/du is the first-order ratio of relative etch depth error to relative exposure error. The symbol x denotes the dimensionless thickness X/lam. Substituting 1 + u = exp(x) gives s = (1 − exp(−x))/x.
-/

open Real

namespace SensitivityOfEtchDepthToOzone

/-- For logarithmic oxide growth X = lam·ln(1 + u) with u > 0 and lam > 0, the sensitivity (u/X)·dX/du equals u/((1 + u)·ln(1 + u)). -/
theorem logarithmic_growth_exposure_sensitivity (u lam : ℝ) (hu : 0 < u) (hlam : 0 < lam) (hne : lam * log (1 + u) ≠ 0)
    (hne1 : (1 + u) * log (1 + u) ≠ 0) :
    u * deriv (fun u ↦ lam * log (1 + u)) u / (lam * log (1 + u)) = u / ((1 + u) * log (1 + u)) := by
  have hder : HasDerivAt (fun u ↦ lam * log (1 + u)) _ u :=
    (((hasDerivAt_id' _).const_add 1).log (by positivity)).const_mul lam
  rw [hder.deriv]
  field_simp

/-- For dimensionless oxide thickness x > 0, the derivative of the logarithmic-growth sensitivity (1 − exp(−x))/x with respect to x is ((1 + x)·exp(−x) − 1)/x². -/
theorem sensitivity_derivative_wrt_dimensionless_thickness (x : ℝ) (hx : 0 < x) :
    deriv (fun x ↦ (1 - exp (-x)) / x) x = ((1 + x) * exp (-x) - 1) / x ^ 2 := by
  have hder : HasDerivAt (fun x ↦ (1 - exp (-x)) / x) _ x :=
    ((hasDerivAt_id' _).fun_neg.exp.const_sub 1).fun_div (hasDerivAt_id' _) (by positivity)
  rw [hder.deriv]
  ring

end SensitivityOfEtchDepthToOzone
